import Mathlib

/-!
# Gaussian barrier distribution in a patchy Schottky contact: completed square and curvature of the Richardson plot

A model Pd/GaN Schottky contact consists of independent parallel patches conducting by thermionic emission, with a common Richardson constant and no series resistance. The area-weighted barrier distribution is Gaussian. Its parameters and the Richardson constant are independent of temperature and bias. Write β = 1/(kT), with Boltzmann constant k and temperature T.

In the first theorem, x is a patch's barrier energy, p the mean barrier, d the standard deviation, and b is β. The saturation current density is proportional to T² times the integral over x of exp(−(x − p)²/(2d²) − bx).

The Richardson plot, the logarithm of saturation current density over T² against β, therefore contains the quadratic term (d²/2)β². In the second theorem, b and g are the values of β at two readings through which a straight line is drawn, and r is any positive value of β.
-/

open Real

namespace GaussianBarrierDistributionInAPatchy

/-- The sum of the Gaussian exponent of the barrier distribution and the thermionic exponent −bx equals the exponent of a Gaussian with the same standard deviation d, centred at p − bd², plus the terms −bp + b²d²/2, which do not depend on the patch barrier x. -/
theorem gaussian_thermionic_exponent_complete_square (x p d b : ℝ) (hp : 0 < p) (hd : 0 < d) (hb : 0 < b) :
    (-(x - p) ^ 2) / (2 * d ^ 2) - b * x = (-(x - p + b * d ^ 2) ^ 2) / (2 * d ^ 2) - b * p + b ^ 2 * d ^ 2 / 2 := by
  field_simp
  ring

/-- At β = r, the difference between β² and the straight line (b + g)β − bg, which agrees with β² at the two readings β = b and β = g, equals (r − b)(r − g). -/
theorem beta_squared_minus_chord_factors (b g r : ℝ) (hb : 0 < b) (hg : 0 < g) (hr : 0 < r) :
    r ^ 2 - ((b + g) * r - b * g) = (r - b) * (r - g) := by
  ring

end GaussianBarrierDistributionInAPatchy
